import Mathlib

/-!
# Rovibrational levels and spectroscopic constants of the Kratzer–Fues potential

Two nuclei of reduced mass ms move nonrelativistically, without electronic angular momentum, in the Kratzer–Fues potential V(r) = −Ds(2rs/r − rs²/r²), with depth Ds and equilibrium distance rs. With hb = ħ, the rotational constant is Bs = hb²/(2·ms·rs²), and gs = √(Ds/Bs). The levels, taken as given here, are E = −Ds·gs²/ns², where ns = ws + √(ys+gs²), ws = v+½ and ys = (J+½)², for vibrational and rotational quantum numbers v and J. Derivatives treat ws and ys as continuous. Expanding in ep = 1/gs gives, to leading order, the spectroscopic constants (as energies) ωₑ = 2Bs·gs, ωₑxₑ = 3Bs, ωₑyₑ = 4Bs/gs, αₑ = 3Bs/gs and D_cd = Bs/gs². The quadratic term formula is G = ωₑ·ws − ωₑxₑ·ws². The variable x is r/rs in the completed square and r itself in the potential's derivative.
-/

open Real

namespace RovibrationalLevelsAndSpectroscopicConstantsOf

/-- In the reduced distance x = r/rs, the Kratzer–Fues potential equals −Ds + Ds(1 − 1/x)². -/
theorem potential_completed_square (x Ds : ℝ) (hx : 0 < x) (hDs : 0 < Ds) :
    (-Ds) * (2 / x - 1 / x ^ 2) = (-Ds) + Ds * (1 - 1 / x) ^ 2 := by
  ring

/-- The derivative of the Kratzer–Fues potential with respect to the internuclear distance x is 2·Ds·rs·(x − rs)/x³. -/
theorem potential_derivative_wrt_distance (x Ds rs : ℝ) (hx : 0 < x) (hDs : 0 < Ds) (hrs : 0 < rs) :
    deriv (fun x ↦ (-Ds) * (2 * rs / x - rs ^ 2 / x ^ 2)) x = 2 * Ds * rs * (x - rs) / x ^ 3 := by
  have hder : HasDerivAt (fun x ↦ (-Ds) * (2 * rs / x - rs ^ 2 / x ^ 2)) _ x :=
    (((hasDerivAt_const _ (2 * rs)).fun_div (hasDerivAt_id' _) (by positivity)).fun_sub ((hasDerivAt_const _ (rs ^ 2)).fun_div ((hasDerivAt_id' _).fun_pow 2) (by positivity))).const_mul (-Ds)
  rw [hder.deriv]
  field_simp
  ring

/-- The reduced binding energy −E/Ds = 1/(ws·ep + √(1 + ys·ep²))² has derivative −2ws with respect to ep = 1/gs at ep = 0. -/
theorem level_first_order_coefficient_in_inverse_g (ws ys : ℝ) (hws : 0 < ws) (hys : 0 < ys) (hne : (ws * 0 + √(1 + ys * 0 ^ 2)) ^ 2 ≠ 0) :
    deriv (fun ep ↦ 1 / (ws * ep + √(1 + ys * ep ^ 2)) ^ 2) 0 = (-2) * ws := by
  have hder : HasDerivAt (fun ep ↦ 1 / (ws * ep + √(1 + ys * ep ^ 2)) ^ 2) _ 0 :=
    (hasDerivAt_const _ 1).fun_div ((((hasDerivAt_id' _).const_mul ws).fun_add (((((hasDerivAt_id' _).fun_pow 2).const_mul ys).const_add 1).sqrt (by positivity))).fun_pow 2) (by positivity)
  rw [hder.deriv]
  norm_num

/-- The leading-order vibration–rotation constant αₑ = 3Bs/gs equals 6Bs²/ωₑ, with ωₑ = 2Bs·gs. -/
theorem vibration_rotation_constant_in_terms_of_omega_e (gs Bs : ℝ) (hgs : 0 < gs) (hBs : 0 < Bs) :
    3 * Bs / gs = 6 * Bs ^ 2 / (2 * Bs * gs) := by
  field_simp
  ring

/-- The leading-order cubic anharmonicity constant ωₑyₑ = 4Bs/gs equals 8Bs²/ωₑ, with ωₑ = 2Bs·gs. -/
theorem cubic_anharmonicity_in_terms_of_omega_e (gs Bs : ℝ) (hgs : 0 < gs) (hBs : 0 < Bs) :
    4 * Bs / gs = 8 * Bs ^ 2 / (2 * Bs * gs) := by
  field_simp
  ring

/-- The leading-order centrifugal distortion constant D_cd = Bs/gs² equals 4Bs³/ωₑ², with ωₑ = 2Bs·gs. -/
theorem centrifugal_distortion_in_terms_of_omega_e (gs Bs : ℝ) (hgs : 0 < gs) (hBs : 0 < Bs) :
    Bs / gs ^ 2 = 4 * Bs ^ 3 / (2 * Bs * gs) ^ 2 := by
  field_simp
  ring

/-- The derivative of the reduced level energy E/Bs = −gs⁴/ns² with respect to ys = (J+½)² is gs⁴/(√(ys+gs²)·ns³), where ns = ws + √(ys+gs²). -/
theorem level_derivative_wrt_rotational_parameter (gs ws ys : ℝ) (hgs : 0 < gs) (hws : 0 < ws) (hys : 0 < ys) :
    deriv (fun ys ↦ (-gs ^ 4) / (ws + √(ys + gs ^ 2)) ^ 2) ys = gs ^ 4 / (√(ys + gs ^ 2) * (ws + √(ys + gs ^ 2)) ^ 3) := by
  have hder : HasDerivAt (fun ys ↦ (-gs ^ 4) / (ws + √(ys + gs ^ 2)) ^ 2) _ ys :=
    (hasDerivAt_const _ (-gs ^ 4)).fun_div (((((hasDerivAt_id' _).add_const (gs ^ 2)).sqrt (by positivity)).const_add ws).fun_pow 2) (by positivity)
  rw [hder.deriv]
  field_simp
  ring

/-- In units of Ds·gs², the spacing 1/ns² − 1/(ns+1)² between adjacent vibrational levels at the same J equals (2ns+1)/(ns²(ns+1)²). -/
theorem adjacent_vibrational_level_spacing (ns : ℝ) (hns : 0 < ns) :
    1 / ns ^ 2 - 1 / (ns + 1) ^ 2 = (2 * ns + 1) / (ns ^ 2 * (ns + 1) ^ 2) := by
  field_simp
  ring

/-- The energy scale Ds²/Bs = Ds·gs² of the levels equals the Rydberg energy ms·C²/(2hb²) of the potential's Coulomb tail −C/r, where C = 2·Ds·rs. -/
theorem energy_scale_equals_rydberg_energy_of_tail (Ds rs ms hb : ℝ) (hDs : 0 < Ds) (hrs : 0 < rs) (hms : 0 < ms) (hhb : 0 < hb) :
    Ds ^ 2 / (hb ^ 2 / (2 * ms * rs ^ 2)) = ms * (2 * Ds * rs) ^ 2 / (2 * hb ^ 2) := by
  field_simp

/-- The derivative of the quadratic term formula G with respect to ws is 6Bs(gs/3 − ws). -/
theorem quadratic_term_formula_derivative (gs ws Bs : ℝ) (hgs : 0 < gs) (hws : 0 < ws) (hBs : 0 < Bs) :
    deriv (fun ws ↦ 2 * Bs * gs * ws - 3 * Bs * ws ^ 2) ws = 6 * Bs * (gs / 3 - ws) := by
  have hder : HasDerivAt (fun ws ↦ 2 * Bs * gs * ws - 3 * Bs * ws ^ 2) _ ws :=
    ((hasDerivAt_id' _).const_mul (2 * Bs * gs)).fun_sub (((hasDerivAt_id' _).fun_pow 2).const_mul (3 * Bs))
  rw [hder.deriv]
  ring

/-- At its stationary point ws = gs/3, the quadratic term formula G equals Bs·gs²/3, one third of the well depth. -/
theorem quadratic_term_formula_at_stationary_point_is_third_of_depth (gs Bs : ℝ) (hgs : 0 < gs) (hBs : 0 < Bs) :
    2 * Bs * gs * (gs / 3) - 3 * Bs * (gs / 3) ^ 2 = Bs * gs ^ 2 / 3 := by
  ring

/-- At ws = gs/3, the cubic term 4Bs·ws³/gs omitted from G equals 4Bs·gs²/27, which is 4/27 of the well depth. -/
theorem cubic_term_at_stationary_point (gs Bs : ℝ) (hgs : 0 < gs) (hBs : 0 < Bs) :
    4 * Bs * (gs / 3) ^ 3 / gs = 4 * Bs * gs ^ 2 / 27 := by
  field_simp
  ring

end RovibrationalLevelsAndSpectroscopicConstantsOf
